import Mathlib

/-!
# Energy kept by a light ion in elastic collisions with heavier atoms

A projectile of mass M₁ and speed v collides elastically and nonrelativistically with a free atom of mass M₂ at rest; both are classical point masses. The mass ratio is a = M₂/M₁ (physically a > 1; the theorems assume only a > 0), and k is the ratio of the projectile's outgoing to incoming laboratory speed. For a laboratory deflection θ, momentum and energy conservation give (a + 1)k² − 2k cos θ − (a − 1) = 0.

The quantity r = (a − 1)/(a + 1) is both the speed ratio after a head-on collision (θ = π) and the energy fraction kept after a laboratory right-angle deflection. In velocity space, the outgoing velocity lies on a sphere of radius R = av/(a + 1), whose centre, the centre-of-mass velocity, is at distance d = v/(a + 1) from the origin.
-/

open Real

namespace EnergyKeptByALightIon

/-- At the head-on deflection θ = π, the quadratic for the speed ratio k factorises as (k + 1)((a + 1)k − (a − 1)). -/
theorem head_on_quadratic_factorises (a k : ℝ) (ha : 0 < a) (hk : 0 < k) :
    (a + 1) * k ^ 2 - 2 * k * cos π - (a - 1) = (k + 1) * ((a + 1) * k - (a - 1)) := by
  simp
  ring

/-- In units of the incoming speed, the squared radius (a/(a + 1))² of the velocity sphere minus the squared distance (1/(a + 1))² of its centre from the origin equals r = (a − 1)/(a + 1). -/
theorem sphere_radius_sq_sub_centre_distance_sq_eq_r (a : ℝ) (ha : 0 < a) :
    (a / (a + 1)) ^ 2 - (1 / (a + 1)) ^ 2 = (a - 1) / (a + 1) := by
  field_simp
  ring

/-- The expression (a² + 1)/(a + 1)², the energy fraction kept after a right angle in the centre-of-mass frame, exceeds the laboratory right-angle fraction (a − 1)/(a + 1) by 2/(a + 1)². -/
theorem centre_of_mass_right_angle_fraction_exceeds_lab_fraction (a : ℝ) (ha : 0 < a) :
    (a ^ 2 + 1) / (a + 1) ^ 2 - (a - 1) / (a + 1) = 2 / (a + 1) ^ 2 := by
  field_simp
  ring

/-- The derivative of r = (a − 1)/(a + 1) with respect to the mass ratio a is 2/(a + 1)². -/
theorem derivative_of_r_with_respect_to_mass_ratio (a : ℝ) (ha : 0 < a) :
    deriv (fun a ↦ (a - 1) / (a + 1)) a = 2 / (a + 1) ^ 2 := by
  have hder : HasDerivAt (fun a ↦ (a - 1) / (a + 1)) _ a :=
    ((hasDerivAt_id' _).sub_const 1).fun_div ((hasDerivAt_id' _).add_const 1) (by positivity)
  rw [hder.deriv]
  ring

end EnergyKeptByALightIon
